import Mathlib

/-!
# Release time of strips and discs in epitaxial lift-off

A sacrificial layer between inert walls is etched inward from its edges. It is a strip of half-width a or a disc of radius a. The reactant diffuses quasi-steadily through the liquid-filled gap with diffusivity Ds and is consumed at the front by a first-order reaction with rate constant ks. Ce is its concentration at the edge, and q is the number of reactant molecules needed to dissolve unit volume of solid.

For the strip, x is the distance from the edge, sx the front position and csS the front concentration. For the disc, rho is the distance from the axis, r the front radius and csD the front concentration.

The release time Trel = (q/Ce)(a/ks + a²/(2·mg·Ds)) is taken as given, with mg = 1 (strip) or 2 (disc). With the Damköhler number Da = ks·a/Ds, fsym denotes Da/(2·mg + Da).
-/

open Real

namespace ReleaseTimeOfStripsAndDiscs

/-- The linear profile c(x) = Ce − (Ce − csS)·x/sx, with csS = Ce/(1 + ks·sx/Ds), takes the value csS at the front x = sx. -/
theorem strip_profile_value_at_front (sx Ds ks Ce csS : ℝ) (hsx : 0 < sx) (hDs : 0 < Ds) (hks : 0 < ks) (hCe : 0 < Ce)
    (ecsS : csS = Ce / (1 + ks * sx / Ds)) :
    Ce - (Ce - Ce / (1 + ks * sx / Ds)) * sx / sx = csS := by
  subst ecsS
  field_simp
  ring

/-- For the linear profile of the strip with csS = Ce/(1 + ks·sx/Ds), the diffusive flux −Ds·dc/dx at any x > 0 equals the reaction rate per unit front area, ks·csS. -/
theorem strip_diffusive_flux_eq_reaction_rate (x sx Ds ks Ce csS : ℝ) (hx : 0 < x) (hsx : 0 < sx) (hDs : 0 < Ds) (hks : 0 < ks)
    (hCe : 0 < Ce) (ecsS : csS = Ce / (1 + ks * sx / Ds)) :
    (-Ds) * deriv (fun x ↦ Ce - (Ce - Ce / (1 + ks * sx / Ds)) * x / sx) x = ks * csS := by
  subst ecsS
  have hder : HasDerivAt (fun x ↦ Ce - (Ce - Ce / (1 + ks * sx / Ds)) * x / sx) _ x :=
    (((hasDerivAt_id' _).const_mul (Ce - Ce / (1 + ks * sx / Ds))).div_const sx).const_sub Ce
  rw [hder.deriv]
  field_simp
  ring

/-- With csS = Ce/(1 + ks·sx/Ds), the reaction rate ks·csS equals Ce divided by the sum of the reaction resistance 1/ks and the diffusion resistance sx/Ds. -/
theorem strip_reaction_rate_eq_series_resistance_form (sx Ds ks Ce csS : ℝ) (hsx : 0 < sx) (hDs : 0 < Ds) (hks : 0 < ks) (hCe : 0 < Ce)
    (ecsS : csS = Ce / (1 + ks * sx / Ds)) :
    ks * csS = Ce / (1 / ks + sx / Ds) := by
  subst ecsS
  field_simp

/-- The logarithmic profile c(rho) = Ce − (Ce − csD)·ln(a/rho)/ln(a/r), with csD = Ce/(1 + ks·r·ln(a/r)/Ds), takes the value csD at the front rho = r, provided the denominators are nonzero. -/
theorem disc_profile_value_at_front (r a Ds ks Ce csD : ℝ) (hr : 0 < r) (ha : 0 < a) (hDs : 0 < Ds) (hks : 0 < ks)
    (hCe : 0 < Ce) (hne : 1 + ks * r * log (a / r) / Ds ≠ 0) (hne1 : log (a / r) ≠ 0)
    (ecsD : csD = Ce / (1 + ks * r * log (a / r) / Ds)) :
    Ce - (Ce - Ce / (1 + ks * r * log (a / r) / Ds)) * log (a / r) / log (a / r) = csD := by
  subst ecsD
  field_simp
  ring

/-- For the logarithmic profile of the disc with csD = Ce/(1 + ks·r·ln(a/r)/Ds), the inward diffusive flux Ds·dc/drho at rho = r equals the reaction rate ks·csD, provided the denominators are nonzero. -/
theorem disc_diffusive_flux_at_front_eq_reaction_rate (r a Ds ks Ce csD : ℝ) (hr : 0 < r) (ha : 0 < a) (hDs : 0 < Ds) (hks : 0 < ks)
    (hCe : 0 < Ce) (hne : 1 + ks * r * log (a / r) / Ds ≠ 0) (hne1 : log (a / r) ≠ 0)
    (ecsD : csD = Ce / (1 + ks * r * log (a / r) / Ds)) :
    Ds * deriv (fun rho ↦ Ce - (Ce - Ce / (1 + ks * r * log (a / r) / Ds)) * log (a / rho) / log (a / r)) r = ks * csD := by
  subst ecsD
  have hder : HasDerivAt (fun rho ↦ Ce - (Ce - Ce / (1 + ks * r * log (a / r) / Ds)) * log (a / rho) / log (a / r)) _ r :=
    (((((hasDerivAt_const _ a).fun_div (hasDerivAt_id' _) (by positivity)).log (by positivity)).const_mul (Ce - Ce / (1 + ks * r * log (a / r) / Ds))).div_const (log (a / r))).const_sub Ce
  rw [hder.deriv]
  grind

/-- The effective diffusion length of the disc, r·ln(a/r), has the derivative ln(a/r) − 1 with respect to the front radius r. -/
theorem disc_effective_diffusion_length_deriv (r a : ℝ) (hr : 0 < r) (ha : 0 < a) :
    deriv (fun r ↦ r * log (a / r)) r = log (a / r) - 1 := by
  have hder : HasDerivAt (fun r ↦ r * log (a / r)) _ r :=
    (hasDerivAt_id' _).fun_mul (((hasDerivAt_const _ a).fun_div (hasDerivAt_id' _) (by positivity)).log (by positivity))
  rw [hder.deriv]
  field_simp
  ring

/-- The diffusion time (q/Ce)·a²/(2·mg·Ds) makes up the fraction fsym = Da/(2·mg + Da) of the release time Trel. -/
theorem diffusion_share_of_release_time (a Ds ks Ce q mg Trel fsym : ℝ) (ha : 0 < a) (hDs : 0 < Ds) (hks : 0 < ks) (hCe : 0 < Ce)
    (hq : 0 < q) (hmg : 0 < mg) (eTrel : Trel = q / Ce * (a / ks + a ^ 2 / (2 * mg * Ds)))
    (efsym : fsym = ks * a / Ds / (2 * mg + ks * a / Ds)) :
    q / Ce * a ^ 2 / (2 * mg * Ds) / Trel = fsym := by
  subst efsym eTrel
  field_simp

/-- The logarithmic sensitivity of the release time to the rate constant, (ks/Trel)·∂Trel/∂ks, equals −(1 − fsym). -/
theorem release_time_sensitivity_to_rate_constant (a Ds ks Ce q mg Trel fsym : ℝ) (ha : 0 < a) (hDs : 0 < Ds) (hks : 0 < ks) (hCe : 0 < Ce)
    (hq : 0 < q) (hmg : 0 < mg) (eTrel : Trel = q / Ce * (a / ks + a ^ 2 / (2 * mg * Ds)))
    (efsym : fsym = ks * a / Ds / (2 * mg + ks * a / Ds)) :
    ks * deriv (fun ks ↦ q / Ce * (a / ks + a ^ 2 / (2 * mg * Ds))) ks / Trel = -(1 - fsym) := by
  subst efsym eTrel
  have hder : HasDerivAt (fun ks ↦ q / Ce * (a / ks + a ^ 2 / (2 * mg * Ds))) _ ks :=
    (((hasDerivAt_const _ a).fun_div (hasDerivAt_id' _) (by positivity)).add_const (a ^ 2 / (2 * mg * Ds))).const_mul (q / Ce)
  rw [hder.deriv]
  field_simp
  ring

/-- The logarithmic sensitivity of the release time to the diffusivity, (Ds/Trel)·∂Trel/∂Ds, equals −fsym. -/
theorem release_time_sensitivity_to_diffusivity (a Ds ks Ce q mg Trel fsym : ℝ) (ha : 0 < a) (hDs : 0 < Ds) (hks : 0 < ks) (hCe : 0 < Ce)
    (hq : 0 < q) (hmg : 0 < mg) (eTrel : Trel = q / Ce * (a / ks + a ^ 2 / (2 * mg * Ds)))
    (efsym : fsym = ks * a / Ds / (2 * mg + ks * a / Ds)) :
    Ds * deriv (fun Ds ↦ q / Ce * (a / ks + a ^ 2 / (2 * mg * Ds))) Ds / Trel = -fsym := by
  subst efsym eTrel
  have hder : HasDerivAt (fun Ds ↦ q / Ce * (a / ks + a ^ 2 / (2 * mg * Ds))) _ Ds :=
    (((hasDerivAt_const _ (a ^ 2)).fun_div ((hasDerivAt_id' _).const_mul (2 * mg)) (by positivity)).const_add (a / ks)).const_mul (q / Ce)
  rw [hder.deriv]
  field_simp
  ring

/-- Under the same etch conditions, the release time of a disc of radius a divided by that of a strip of half-width a is 1/2 + 1/(2 + Da). -/
theorem disc_to_strip_release_time_ratio (a Ds ks Ce q : ℝ) (ha : 0 < a) (hDs : 0 < Ds) (hks : 0 < ks) (hCe : 0 < Ce) (hq : 0 < q) :
    q / Ce * (a / ks + a ^ 2 / (2 * 2 * Ds)) / (q / Ce * (a / ks + a ^ 2 / (2 * 1 * Ds))) = 1 / 2 + 1 / (2 + ks * a / Ds) := by
  field_simp
  ring

end ReleaseTimeOfStripsAndDiscs
